import Mathlib

/-!
# Local order of oligomer formation in an irreversible Al–Ga–N ladder

In a gas of monomers, each with one metal atom (Al or Ga) and its nitrogen, oligomers grow irreversibly by adding one monomer at a time, and they are also lost. An n-mer holds n metal atoms. The populations are steady, and y is the total monomer concentration. Dimers form at the rate k·y², counted in events per volume and time. The local order of an n-mer is the derivative of the logarithm of its formation rate with respect to ln y, at fixed rate constants and loss rates.

In the first theorem, k is also the addition constant of every oligomer, and el is the loss rate of each oligomer. In the second, k belongs to dimer formation alone, k2 and k3 are the addition constants of the dimer and the trimer, and l2 and l3 are their loss rates.
-/

open Real

namespace LocalOrderOfOligomerFormationIn

/-- For equal addition constants and equal loss rates, the local order of the 8-mer, 2 + 6·el/(k·y + el), has the derivative −6·k·el/(k·y + el)² with respect to the monomer concentration y. -/
theorem deriv_octamer_local_order (k el y : ℝ) (hk : 0 < k) (hel : 0 < el) (hy : 0 < y) :
    deriv (fun y ↦ 2 + 6 * el / (k * y + el)) y = (-6) * k * el / (k * y + el) ^ 2 := by
  have hder : HasDerivAt (fun y ↦ 2 + 6 * el / (k * y + el)) _ y :=
    ((hasDerivAt_const _ (6 * el)).fun_div (((hasDerivAt_id' _).const_mul k).add_const el) (by positivity)).const_add 2
  rw [hder.deriv]
  ring

/-- The formation rate of the 4-mer, k·y² · k2·y/(k2·y + l2) · k3·y/(k3·y + l3), has the local order 2 + l2/(k2·y + l2) + l3/(k3·y + l3) in the monomer concentration. -/
theorem tetramer_local_order_with_size_dependent_rates (k y k2 k3 l2 l3 : ℝ) (hk : 0 < k) (hy : 0 < y) (hk2 : 0 < k2) (hk3 : 0 < k3)
    (hl2 : 0 < l2) (hl3 : 0 < l3) :
    y * deriv (fun y ↦ log (k * y ^ 2 * (k2 * y / (k2 * y + l2)) * (k3 * y / (k3 * y + l3)))) y = 2 + l2 / (k2 * y + l2) + l3 / (k3 * y + l3) := by
  have hder : HasDerivAt (fun y ↦ log (k * y ^ 2 * (k2 * y / (k2 * y + l2)) * (k3 * y / (k3 * y + l3)))) _ y :=
    (((((hasDerivAt_id' _).fun_pow 2).const_mul k).fun_mul (((hasDerivAt_id' _).const_mul k2).fun_div (((hasDerivAt_id' _).const_mul k2).add_const l2) (by positivity))).fun_mul (((hasDerivAt_id' _).const_mul k3).fun_div (((hasDerivAt_id' _).const_mul k3).add_const l3) (by positivity))).log (by positivity)
  rw [hder.deriv]
  field_simp
  ring

end LocalOrderOfOligomerFormationIn
